import Mathlib

/-!
# Critical thickness of uncapped and buried strained layers: force balance and sensitivity to the thicknesses

A Si layer of thickness h and tensile misfit strain s lies on relaxed SiGe. Elasticity is isotropic (shear modulus g, Poisson ratio n). A gliding threading dislocation (Burgers vector length w) leaves m misfit lines: one if uncapped, two if buried. At the critical thickness, the work per length sig·h·w·d of the biaxial stress sig equals m times the assumed line energy g·w²(1−n·r²)[ln(h/w)+β]/[4π(1−n)], giving h = m·kk·[ln(h/w)+β]. Here r and d are the cosines of the Burgers vector's angles to the line and to its in-plane normal. Both cases share the core parameter β. In the force balance theorem, y stands for ln(h/w)+β. Elsewhere x and y are the uncapped and buried critical thicknesses, which determine the length kk as ks = (y/2−x)/ln(y/x), and β = x/ks − ln(x/w). Silicon's elastic constants C₁₁ and C₁₂ are p and q.
-/

open Real

namespace CriticalThicknessOfUncappedAndBuried

/-- With sig = 2g(1+n)s/(1−n) and kk = w(1−n·r²)/[8πs(1+n)d], the work per length at thickness m·kk·y equals m times the line energy, where y stands for the energy's logarithmic factor. -/
theorem work_equals_line_energy_at_critical_thickness (y w g n s r m d kk sig : ℝ) (hy : 0 < y) (hw : 0 < w) (hg : 0 < g) (hn : 0 < n)
    (hs : 0 < s) (hr : 0 < r) (hm : 0 < m) (hd : 0 < d) (hne : 1 - n ≠ 0)
    (hne1 : 4 * π * (1 - n) ≠ 0) (ekk : kk = w * (1 - n * r ^ 2) / (8 * π * s * (1 + n) * d))
    (esig : sig = 2 * g * (1 + n) * s / (1 - n)) :
    sig * (m * kk * y) * w * d = m * g * w ^ 2 * (1 - n * r ^ 2) * y / (4 * π * (1 - n)) := by
  subst esig ekk
  field_simp
  ring

/-- With the Poisson ratio n = q/(p+q) = C₁₂/(C₁₁+C₁₂), the isotropic ratio of normal to in-plane strain, −2n/(1−n), equals the ratio −2C₁₂/C₁₁ of a cubic (001) film. -/
theorem poisson_ratio_matches_cubic_normal_strain (q p : ℝ) (hq : 0 < q) (hp : 0 < p) (hne : 1 - q / (p + q) ≠ 0) :
    (-2) * (q / (p + q)) / (1 - q / (p + q)) = (-2) * q / p := by
  grind

/-- At fixed buried thickness y, the derivative of the length ks with respect to the uncapped thickness x is −(1 − ks/x)/ln(y/x). -/
theorem length_scale_deriv_uncapped_thickness (x y ks : ℝ) (hx : 0 < x) (hy : 0 < y) (hne : log (y / x) ≠ 0)
    (eks : ks = (y / 2 - x) / log (y / x)) :
    deriv (fun x ↦ (y / 2 - x) / log (y / x)) x = (-(1 - ks / x)) / log (y / x) := by
  subst eks
  have hder : HasDerivAt (fun x ↦ (y / 2 - x) / log (y / x)) _ x :=
    ((hasDerivAt_id' _).const_sub (y / 2)).fun_div (((hasDerivAt_const _ y).fun_div (hasDerivAt_id' _) (by positivity)).log (by positivity)) hne
  rw [hder.deriv]
  field_simp
  ring

/-- At fixed uncapped thickness x, the derivative of the length ks with respect to the buried thickness y is (1/2 − ks/y)/ln(y/x). -/
theorem length_scale_deriv_buried_thickness (x y ks : ℝ) (hx : 0 < x) (hy : 0 < y) (hne : log (y / x) ≠ 0)
    (eks : ks = (y / 2 - x) / log (y / x)) :
    deriv (fun y ↦ (y / 2 - x) / log (y / x)) y = (1 / 2 - ks / y) / log (y / x) := by
  subst eks
  have hder : HasDerivAt (fun y ↦ (y / 2 - x) / log (y / x)) _ y :=
    (((hasDerivAt_id' _).div_const 2).sub_const x).fun_div (((hasDerivAt_id' _).div_const x).log (by positivity)) hne
  rw [hder.deriv]
  field_simp

/-- At fixed x and w, the derivative of the core parameter β = x/ks − ln(x/w) with respect to the buried thickness y is −x(1/2 − ks/y)/[ks²·ln(y/x)]. -/
theorem core_parameter_deriv_buried_thickness (x y w ks : ℝ) (hx : 0 < x) (hy : 0 < y) (hw : 0 < w) (hne : log (y / x) ≠ 0)
    (hne1 : (y / 2 - x) / log (y / x) ≠ 0) (hne2 : log (y / x) * ks ^ 2 ≠ 0)
    (eks : ks = (y / 2 - x) / log (y / x)) :
    deriv (fun y ↦ x / ((y / 2 - x) / log (y / x)) - log (x / w)) y = (-x) * (1 / 2 - ks / y) / (log (y / x) * ks ^ 2) := by
  subst eks
  have hder : HasDerivAt (fun y ↦ x / ((y / 2 - x) / log (y / x)) - log (x / w)) _ y :=
    ((hasDerivAt_const _ x).fun_div ((((hasDerivAt_id' _).div_const 2).sub_const x).fun_div (((hasDerivAt_id' _).div_const x).log (by positivity)) hne) hne1).sub_const (log (x / w))
  rw [hder.deriv]
  field_simp
  ring

/-- The logarithmic derivative of [ln(y/w)+1]/y, the thickness-dependent factor of the misfit strain for β = 1, with respect to the buried thickness y is −{1 − 1/[ln(y/w)+1]}/y. -/
theorem log_misfit_deriv_buried_thickness_at_core_parameter_one (y w : ℝ) (hy : 0 < y) (hw : 0 < w) (hne : log (y / w) + 1 ≠ 0) :
    deriv (fun y ↦ log ((log (y / w) + 1) / y)) y = (-(1 - 1 / (log (y / w) + 1))) / y := by
  have hder : HasDerivAt (fun y ↦ log ((log (y / w) + 1) / y)) _ y :=
    (((((hasDerivAt_id' _).div_const w).log (by positivity)).add_const 1).fun_div (hasDerivAt_id' _) (by positivity)).log (by positivity)
  rw [hder.deriv]
  field_simp
  ring

end CriticalThicknessOfUncappedAndBuried
